import Mathlib

/-!
# Counting errors in measuring a glass plate's rotation with a Cheshire cat interferometer

A plate in a Mach–Zehnder interferometer transmits the intensity fraction Ts, adds a phase δ and rotates the polarisation by α/2. Counts are independent Poisson variables: q0 (mean N) without the plate; q1, q2, q3, q4 with it in arm R at phases χ = 0, π/2, π, 3π/2, with means N[1+b²+2b·sin(χ+δ)], where b = √Ts·sin(α/2); and one with it in arm L, with mean N·Ts·cos²(α/2). X = (q1−q3)/(4q0) and Y = (q2−q4)/(4q0) estimate b·sinδ and b·cosδ. G = (q1+q2+q3+q4)/(4q0)−1−X²−Y² tests the model.

Variances from linearised error propagation are taken as given. For small α, the variance of α is 1/(2N·Ts) using all six runs, and 4(1+Ts)/(3N·Ts·α²) using only the reference and arm L runs (tripled exposure, Ts known). The target relative error in α is ps. The symbol y means α in the photon-number theorems and b in the variance of G.
-/

open Real

namespace CountingErrorsInMeasuringAGlass

/-- With y = α, inserting the mean count N = 1/(2·Ts·ps²·α²) into the small-α variance 1/(2N·Ts) of the six-run method gives ps²·α², the variance for a relative error ps. -/
theorem six_run_photon_number_gives_target_variance (y Ts ps : ℝ) (hy : 0 < y) (hTs : 0 < Ts) (hps : 0 < ps) :
    1 / (2 * (1 / (2 * Ts * ps ^ 2 * y ^ 2)) * Ts) = ps ^ 2 * y ^ 2 := by
  field_simp

/-- For positive counts and Y ≠ 0, the phase estimate arctan(X/Y) has zero derivative with respect to the reference count q0, the other four counts being held fixed. -/
theorem phase_estimate_has_zero_derivative_in_reference_count (q0 q1 q2 q3 q4 : ℝ) (hq0 : 0 < q0) (hq1 : 0 < q1) (hq2 : 0 < q2) (hq3 : 0 < q3)
    (hq4 : 0 < q4) (hne : (q2 - q4) / (4 * q0) ≠ 0) :
    deriv (fun q0 ↦ arctan ((q1 - q3) / (4 * q0) / ((q2 - q4) / (4 * q0)))) q0 = 0 := by
  have hder : HasDerivAt (fun q0 ↦ arctan ((q1 - q3) / (4 * q0) / ((q2 - q4) / (4 * q0)))) _ q0 :=
    (((hasDerivAt_const _ (q1 - q3)).fun_div ((hasDerivAt_id' _).const_mul 4) (by positivity)).fun_div ((hasDerivAt_const _ (q2 - q4)).fun_div ((hasDerivAt_id' _).const_mul 4) (by positivity)) hne).arctan
  rw [hder.deriv]
  ring

end CountingErrorsInMeasuringAGlass
